import Mathlib

/-!
# Hole and electron transport in the carrier-storage layer of an IGBT

Holes cross the quasi-neutral n-type storage layer of an IGBT (uniform donor density N_S, neutral width W_S) by steady one-dimensional drift and diffusion, without recombination. Boltzmann statistics and the Einstein relation hold. J_p, J_n are the hole and electron current densities, D_p, D_n the diffusion coefficients, q the elementary charge and V_T the thermal voltage.

In the theorems, sv is the hole density divided by N_S, so 1+sv is the scaled electron density; jv = J_p·W_S/(q·D_p·N_S), tv = (J_n/D_n)/(J_p/D_p) and av = 1−tv. With electric field ℰ and ξ = position/W_S, the scaled field ℰ·W_S/V_T = (1+tv)·jv/(1+2·sv) and the density slope d(sv)/dξ = −jv·(1+(1−tv)·sv)/(1+2·sv) are taken as given. In the last theorem, x is a dimensionless position, dn is D_n and vt is V_T. Each theorem assumes its variables positive.
-/

open Real

namespace HoleAndElectronTransportInThe

/-- The hole drift term (sv times the scaled field) and the hole diffusion term (minus the density slope) add up to the scaled hole current jv. -/
theorem hole_drift_and_diffusion_sum_to_hole_current (sv jv tv : ℝ) (hsv : 0 < sv) (hjv : 0 < jv) (htv : 0 < tv) :
    sv * (1 + tv) * jv / (1 + 2 * sv) + jv * (1 + (1 - tv) * sv) / (1 + 2 * sv) = jv := by
  field_simp
  ring

/-- The electron drift term (1+sv times the scaled field) and the electron diffusion term (the density slope) add up to the scaled electron current tv·jv. -/
theorem electron_drift_and_diffusion_sum_to_electron_current (sv jv tv : ℝ) (hsv : 0 < sv) (hjv : 0 < jv) (htv : 0 < tv) :
    (1 + sv) * (1 + tv) * jv / (1 + 2 * sv) - jv * (1 + (1 - tv) * sv) / (1 + 2 * sv) = tv * jv := by
  field_simp
  ring

/-- The derivative of the scaled electron–hole product sv·(1+sv) with respect to sv, multiplied by the density slope, equals −jv·(1+sv−tv·sv). -/
theorem slope_of_carrier_density_product (sv jv tv : ℝ) (hsv : 0 < sv) (hjv : 0 < jv) (htv : 0 < tv) :
    deriv (fun sv ↦ sv * (1 + sv)) sv * ((-jv) * (1 + (1 - tv) * sv) / (1 + 2 * sv)) = (-jv) * (1 + sv - tv * sv) := by
  have hder : HasDerivAt (fun sv ↦ sv * (1 + sv)) _ sv :=
    (hasDerivAt_id' _).fun_mul ((hasDerivAt_id' _).const_add 1)
  rw [hder.deriv]
  field_simp
  ring

/-- For av > 0, the integrand (1+2·sv)/(1+av·sv), obtained by separating variables in the equation for the density slope, equals 2/av − (2−av)/(av·(1+av·sv)). -/
theorem partial_fractions_of_hole_current_integrand (sv av : ℝ) (hsv : 0 < sv) (hav : 0 < av) :
    2 / av - (2 - av) / (av * (1 + av * sv)) = (1 + 2 * sv) / (1 + av * sv) := by
  field_simp
  ring

/-- For av > 0, the derivative of 2·sv/av − ((2−av)/av²)·ln(1+av·sv) with respect to sv is the integrand (1+2·sv)/(1+av·sv). -/
theorem antiderivative_of_hole_current_integrand (sv av : ℝ) (hsv : 0 < sv) (hav : 0 < av) :
    deriv (fun sv ↦ 2 * sv / av - (2 - av) / av ^ 2 * log (1 + av * sv)) sv = (1 + 2 * sv) / (1 + av * sv) := by
  have hder : HasDerivAt (fun sv ↦ 2 * sv / av - (2 - av) / av ^ 2 * log (1 + av * sv)) _ sv :=
    (((hasDerivAt_id' _).const_mul 2).div_const av).fun_sub (((((hasDerivAt_id' _).const_mul av).const_add 1).log (by positivity)).const_mul ((2 - av) / av ^ 2))
  rw [hder.deriv]
  field_simp
  ring

/-- The derivative of the scaled field with respect to sv, multiplied by the density slope, gives the field gradient along ξ as 2·(1+tv)·jv²·(1+(1−tv)·sv)/(1+2·sv)³. -/
theorem slope_of_scaled_field (sv jv tv : ℝ) (hsv : 0 < sv) (hjv : 0 < jv) (htv : 0 < tv) :
    deriv (fun sv ↦ (1 + tv) * jv / (1 + 2 * sv)) sv * ((-jv) * (1 + (1 - tv) * sv) / (1 + 2 * sv)) = 2 * (1 + tv) * jv ^ 2 * (1 + (1 - tv) * sv) / (1 + 2 * sv) ^ 3 := by
  have hder : HasDerivAt (fun sv ↦ (1 + tv) * jv / (1 + 2 * sv)) _ sv :=
    (hasDerivAt_const _ ((1 + tv) * jv)).fun_div (((hasDerivAt_id' _).const_mul 2).const_add 1) (by positivity)
  rw [hder.deriv]
  field_simp
  ring

/-- For the example with electron quasi-Fermi level q·sin x and intrinsic level q·x², the field is d(x²)/dx and the electron density, in units of the intrinsic density, is exp((sin x − x²)/vt). The electron drift and diffusion terms then add up to the mobility dn/vt times this density times cos x, the slope of the quasi-Fermi level divided by q. -/
theorem electron_current_follows_quasi_fermi_slope_for_example_profile (x dn vt : ℝ) (hx : 0 < x) (hdn : 0 < dn) (hvt : 0 < vt) :
    dn * (exp ((sin x - x ^ 2) / vt) * deriv (fun x ↦ x ^ 2) x / vt + deriv (fun x ↦ exp ((sin x - x ^ 2) / vt)) x) = dn / vt * exp ((sin x - x ^ 2) / vt) * cos x := by
  have hder1 : HasDerivAt (fun x ↦ x ^ 2) _ x :=
    (hasDerivAt_id' _).fun_pow 2
  have hder2 : HasDerivAt (fun x ↦ exp ((sin x - x ^ 2) / vt)) _ x :=
    (((hasDerivAt_id' _).sin.fun_sub ((hasDerivAt_id' _).fun_pow 2)).div_const vt).exp
  rw [hder1.deriv, hder2.deriv]
  ring

end HoleAndElectronTransportInThe
